import Mathlib

/-!
# Bleaching of a hydroxyl radical probe in a polishing slurry

In a well-mixed polishing slurry with mass-action kinetics, hydroxyl radicals (concentration r) are produced at constant rate g. They bleach a probe (concentration p, initially p0) at rate k·p·r and are lost to background scavengers at rate S·r: dp/dt = −k·p·r, dr/dt = g − (k·p + S)·r. With benzotriazole held at concentration b0, S = S0 + kb·b0, where kb is its rate constant and S0 the loss frequency to other sinks. Without resupply, its concentration b falls from b0 at rate kb·b·r, and S0 + kb·b replaces S. Recombination, where included, removes radicals at rate 2·kr·r².

The quasi-steady approximation r = g/(k·p + S) gives the bleaching rate v = g·p/(p + pc), with crossover concentration pc = S/k. The apparent order is p·d(ln v)/dp. Also, ell = ln(p0/p) and be = kb/k. Time derivatives are written out by the chain rule.
-/

open Real

namespace BleachingOfAHydroxylRadicalProbe

/-- The derivative of k·(p0 − p) + S·ln(p0/p) with respect to p, multiplied by the quasi-steady value dp/dt = −k·p·g/(k·p + S), equals the constant k·g. -/
theorem quasi_steady_bleaching_expression_rate (k S g p p0 : ℝ) (hk : 0 < k) (hS : 0 < S) (hg : 0 < g) (hp : 0 < p) (hp0 : 0 < p0) :
    deriv (fun p ↦ k * (p0 - p) + S * log (p0 / p)) p * ((-k) * p * g / (k * p + S)) = k * g := by
  have hder : HasDerivAt (fun p ↦ k * (p0 - p) + S * log (p0 / p)) _ p :=
    (((hasDerivAt_id' _).const_sub p0).const_mul k).fun_add ((((hasDerivAt_const _ p0).fun_div (hasDerivAt_id' _) (by positivity)).log (by positivity)).const_mul S)
  rw [hder.deriv]
  field_simp
  ring

/-- Under the full rate equations, the chain-rule time derivative of r + (p0 − p) + (S/k)·ln(p0/p) equals the production rate g. This sum counts the radicals present, those taken by the probe and those taken by the background. -/
theorem radical_count_rate_eq_production (k S g p p0 r : ℝ) (hk : 0 < k) (hS : 0 < S) (hg : 0 < g) (hp : 0 < p) (hp0 : 0 < p0)
    (hr : 0 < r) :
    deriv (fun p ↦ r + (p0 - p) + S / k * log (p0 / p)) p * ((-k) * p * r) + deriv (fun r ↦ r + (p0 - p) + S / k * log (p0 / p)) r * (g - (k * p + S) * r) = g := by
  have hder1 : HasDerivAt (fun p ↦ r + (p0 - p) + S / k * log (p0 / p)) _ p :=
    (((hasDerivAt_id' _).const_sub p0).const_add r).fun_add ((((hasDerivAt_const _ p0).fun_div (hasDerivAt_id' _) (by positivity)).log (by positivity)).const_mul (S / k))
  have hder2 : HasDerivAt (fun r ↦ r + (p0 - p) + S / k * log (p0 / p)) _ r :=
    ((hasDerivAt_id' _).add_const (p0 - p)).add_const (S / k * log (p0 / p))
  rw [hder1.deriv, hder2.deriv]
  field_simp
  ring

/-- The amount of radicals per volume taken by probe and background, (p0 − p) + pc·ln(p0/p), has derivative −1 − pc/p with respect to the probe concentration p. -/
theorem deriv_consumed_radicals_wrt_probe (p p0 pc : ℝ) (hp : 0 < p) (hp0 : 0 < p0) (hpc : 0 < pc) :
    deriv (fun p ↦ p0 - p + pc * log (p0 / p)) p = (-1) - pc / p := by
  have hder : HasDerivAt (fun p ↦ p0 - p + pc * log (p0 / p)) _ p :=
    ((hasDerivAt_id' _).const_sub p0).fun_add ((((hasDerivAt_const _ p0).fun_div (hasDerivAt_id' _) (by positivity)).log (by positivity)).const_mul pc)
  rw [hder.deriv]
  field_simp
  ring

/-- When the recombination loss 2·kr·r² is included in the radical balance, the chain-rule time derivative of r + (p0 − p) + (S/k)·ln(p0/p) equals g − 2·kr·r². -/
theorem radical_count_rate_with_recombination (k S g p p0 r kr : ℝ) (hk : 0 < k) (hS : 0 < S) (hg : 0 < g) (hp : 0 < p) (hp0 : 0 < p0)
    (hr : 0 < r) (hkr : 0 < kr) :
    deriv (fun p ↦ r + (p0 - p) + S / k * log (p0 / p)) p * ((-k) * p * r) + deriv (fun r ↦ r + (p0 - p) + S / k * log (p0 / p)) r * (g - (k * p + S) * r - 2 * kr * r ^ 2) = g - 2 * kr * r ^ 2 := by
  have hder1 : HasDerivAt (fun p ↦ r + (p0 - p) + S / k * log (p0 / p)) _ p :=
    (((hasDerivAt_id' _).const_sub p0).const_add r).fun_add ((((hasDerivAt_const _ p0).fun_div (hasDerivAt_id' _) (by positivity)).log (by positivity)).const_mul (S / k))
  have hder2 : HasDerivAt (fun r ↦ r + (p0 - p) + S / k * log (p0 / p)) _ r :=
    ((hasDerivAt_id' _).add_const (p0 - p)).add_const (S / k * log (p0 / p))
  rw [hder1.deriv, hder2.deriv]
  field_simp
  ring

/-- The apparent order of the quasi-steady bleaching rate in the probe equals pc/(p + pc), the fraction of the radical loss that goes to the background. -/
theorem apparent_order_eq_background_fraction (g p pc : ℝ) (hg : 0 < g) (hp : 0 < p) (hpc : 0 < pc) :
    p * deriv (fun p ↦ log (g * p / (p + pc))) p = pc / (p + pc) := by
  have hder : HasDerivAt (fun p ↦ log (g * p / (p + pc))) _ p :=
    (((hasDerivAt_id' _).const_mul g).fun_div ((hasDerivAt_id' _).add_const pc) (by positivity)).log (by positivity)
  rw [hder.deriv]
  field_simp
  ring

/-- At the probe concentration p = 9·pc, the apparent order is 1/10. -/
theorem apparent_order_at_nine_times_crossover (g pc : ℝ) (hg : 0 < g) (hpc : 0 < pc) :
    9 * pc * deriv (fun p ↦ log (g * p / (p + pc))) (9 * pc) = 1 / 10 := by
  have hder : HasDerivAt (fun p ↦ log (g * p / (p + pc))) _ (9 * pc) :=
    (((hasDerivAt_id' _).const_mul g).fun_div ((hasDerivAt_id' _).add_const pc) (by positivity)).log (by positivity)
  rw [hder.deriv]
  field_simp
  ring

/-- At the probe concentration p = pc/9, the apparent order is 9/10. -/
theorem apparent_order_at_one_ninth_of_crossover (g pc : ℝ) (hg : 0 < g) (hpc : 0 < pc) :
    pc / 9 * deriv (fun p ↦ log (g * p / (p + pc))) (pc / 9) = 9 / 10 := by
  have hder : HasDerivAt (fun p ↦ log (g * p / (p + pc))) _ (pc / 9) :=
    (((hasDerivAt_id' _).const_mul g).fun_div ((hasDerivAt_id' _).add_const pc) (by positivity)).log (by positivity)
  rw [hder.deriv]
  field_simp
  ring

/-- At fixed production rate g, the quasi-steady half-time of the probe, [p0/2 + (S0 + kb·b0)·(ln 2)/k]/g, has derivative (kb/k)·(ln 2)/g with respect to the held benzotriazole concentration b0. -/
theorem half_time_slope_in_benzotriazole (k g p0 b0 kb S0 : ℝ) (hk : 0 < k) (hg : 0 < g) (hp0 : 0 < p0) (hb0 : 0 < b0)
    (hkb : 0 < kb) (hS0 : 0 < S0) :
    deriv (fun b0 ↦ (p0 / 2 + (S0 + kb * b0) * log 2 / k) / g) b0 = kb / k * log 2 / g := by
  have hder : HasDerivAt (fun b0 ↦ (p0 / 2 + (S0 + kb * b0) * log 2 / k) / g) _ b0 :=
    ((((((hasDerivAt_id' _).const_mul kb).const_add S0).mul_const (log 2)).div_const k).const_add (p0 / 2)).div_const g
  rw [hder.deriv]
  ring

/-- When benzotriazole is consumed without resupply, dr/dt plus the chain-rule time derivative of (p0 − p) + (b0 − b) + (S0/k)·ln(p0/p) equals the production rate g. -/
theorem radical_count_rate_with_depleting_benzotriazole (k g p p0 r b b0 kb S0 : ℝ) (hk : 0 < k) (hg : 0 < g) (hp : 0 < p) (hp0 : 0 < p0)
    (hr : 0 < r) (hb : 0 < b) (hb0 : 0 < b0) (hkb : 0 < kb) (hS0 : 0 < S0) :
    g - (k * p + S0 + kb * b) * r + deriv (fun p ↦ p0 - p + (b0 - b) + S0 / k * log (p0 / p)) p * ((-k) * p * r) + deriv (fun b ↦ p0 - p + (b0 - b) + S0 / k * log (p0 / p)) b * ((-kb) * b * r) = g := by
  have hder1 : HasDerivAt (fun p ↦ p0 - p + (b0 - b) + S0 / k * log (p0 / p)) _ p :=
    (((hasDerivAt_id' _).const_sub p0).add_const (b0 - b)).fun_add ((((hasDerivAt_const _ p0).fun_div (hasDerivAt_id' _) (by positivity)).log (by positivity)).const_mul (S0 / k))
  have hder2 : HasDerivAt (fun b ↦ p0 - p + (b0 - b) + S0 / k * log (p0 / p)) _ b :=
    (((hasDerivAt_id' _).const_sub b0).const_add (p0 - p)).add_const (S0 / k * log (p0 / p))
  rw [hder1.deriv, hder2.deriv]
  field_simp
  ring

/-- The quasi-steady expression for the time to reach p with benzotriazole held at b0, minus the one for benzotriazole consumed without resupply, equals (b0/g)·(be·ell − 1 + exp(−be·ell)). -/
theorem bleaching_time_difference_with_and_without_resupply (k g p p0 b0 S0 ell be : ℝ) (hk : 0 < k) (hg : 0 < g) (hp : 0 < p) (hp0 : 0 < p0)
    (hb0 : 0 < b0) (hS0 : 0 < S0) (hell : 0 < ell) (hbe : 0 < be) :
    (p0 - p + (S0 / k + be * b0) * ell) / g - (p0 - p + b0 * (1 - exp ((-be) * ell)) + S0 / k * ell) / g = b0 / g * (be * ell - 1 + exp ((-be) * ell)) := by
  ring

end BleachingOfAHydroxylRadicalProbe
